import Mathlib

/-!
# Water reaction and supply in series at a crack tip: a one-cell model

A crack advances as water reacts irreversibly in a tip cell of volume Ox and front width wx, holding independent molecules of mean number mux (initially mui) and density ctx. Molecules enter at rate ax = gx·wx·cx; each escapes at rate bx = gx·wx/Ox and reacts at rate rx. Here cx is the chamber's water number density and gx the supply conductance per unit front length. With Nx bonds per unit area, each consuming nx molecules, one reaction advances the crack by 1/(nx·Nx·wx). The steady mean velocity is vmic; the kinetic coefficient kmic is velocity divided by tip density.

In the last theorem, Gx is the energy release rate, kload = kx·exp(Gx/Gsx) the kinetic coefficient with prefactor kx and load scale Gsx, gload = gx·Gx the conductance (gx now being its proportionality constant), and Daload the Damköhler number.
-/

open Real

namespace WaterReactionAndSupplyInSeries

/-- The exponential relaxation formula for the mean occupancy, with rate bx + rx and steady value ax/(bx + rx), equals mui at time zero. -/
theorem mean_occupancy_formula_matches_initial_value (ax bx rx mui : ℝ) (hax : 0 < ax) (hbx : 0 < bx) (hrx : 0 < rx) (hmui : 0 < mui) :
    ax / (bx + rx) + (mui - ax / (bx + rx)) * exp ((-(bx + rx)) * 0) = mui := by
  norm_num

/-- When the mean occupancy changes at the rate ax − (bx + rx)·mux, the chain-rule rate of change of the Poisson probability exp(−mux) of an empty cell equals the gain by escape or reaction of a single molecule minus the loss by entry. -/
theorem poisson_satisfies_empty_cell_master_equation (ax bx rx mux : ℝ) (hax : 0 < ax) (hbx : 0 < bx) (hrx : 0 < rx) (hmux : 0 < mux) :
    deriv (fun mux ↦ exp (-mux)) mux * (ax - (bx + rx) * mux) = (-ax) * exp (-mux) + (bx + rx) * mux * exp (-mux) := by
  have hder : HasDerivAt (fun mux ↦ exp (-mux)) _ mux :=
    (hasDerivAt_id' _).fun_neg.exp
  rw [hder.deriv]
  ring

/-- Let the steady velocity be the product of the advance per molecule, the entry rate and the probability of reacting before escaping. Its reciprocal is then the sum of the reciprocals of the reaction-limited velocity kmic·cx and the transport-limited velocity gx·cx/(nx·Nx). -/
theorem steady_velocity_obeys_series_law (rx gx cx nx Nx wx Ox kmic vmic : ℝ) (hrx : 0 < rx) (hgx : 0 < gx) (hcx : 0 < cx)
    (hnx : 0 < nx) (hNx : 0 < Nx) (hwx : 0 < wx) (hOx : 0 < Ox)
    (ekmic : kmic = rx * Ox / (nx * Nx * wx))
    (evmic : vmic = 1 / (nx * Nx * wx) * (gx * wx * cx) * rx / (gx * wx / Ox + rx)) :
    1 / vmic = 1 / (kmic * cx) + nx * Nx / (gx * cx) := by
  subst evmic ekmic
  field_simp

/-- The ratio of the reaction rate to the escape rate of a molecule equals the Damköhler number nx·Nx·kmic/gx. -/
theorem reaction_to_escape_ratio_eq_damkohler_number (rx gx nx Nx wx Ox kmic : ℝ) (hrx : 0 < rx) (hgx : 0 < gx) (hnx : 0 < nx) (hNx : 0 < Nx)
    (hwx : 0 < wx) (hOx : 0 < Ox) (ekmic : kmic = rx * Ox / (nx * Nx * wx)) :
    rx / (gx * wx / Ox) = nx * Nx * kmic / gx := by
  subst ekmic
  field_simp

/-- Per unit front length, the entry rate minus the mean rate of escape and reaction equals the supply gx·(cx − ctx) minus the consumption nx·Nx·kmic·ctx. -/
theorem net_filling_rate_eq_supply_minus_consumption (rx gx cx nx Nx wx Ox ctx kmic : ℝ) (hrx : 0 < rx) (hgx : 0 < gx) (hcx : 0 < cx)
    (hnx : 0 < nx) (hNx : 0 < Nx) (hwx : 0 < wx) (hOx : 0 < Ox) (hctx : 0 < ctx)
    (ekmic : kmic = rx * Ox / (nx * Nx * wx)) :
    (gx * wx * cx - (gx * wx / Ox + rx) * Ox * ctx) / wx = gx * (cx - ctx) - nx * Nx * kmic * ctx := by
  subst ekmic
  field_simp
  ring

/-- The relaxation time of the cell, the reciprocal of the sum of the escape and reaction rates, equals Ox/(wx·(gx + nx·Nx·kmic)). -/
theorem relaxation_time_from_conductance_and_kinetic_coefficient (rx gx nx Nx wx Ox kmic : ℝ) (hrx : 0 < rx) (hgx : 0 < gx) (hnx : 0 < nx) (hNx : 0 < Nx)
    (hwx : 0 < wx) (hOx : 0 < Ox) (ekmic : kmic = rx * Ox / (nx * Nx * wx)) :
    1 / (gx * wx / Ox + rx) = Ox / (wx * (gx + nx * Nx * kmic)) := by
  subst ekmic
  field_simp

/-- For a kinetic coefficient exponential in Gx and a conductance proportional to Gx, the derivative of the logarithm of the series-law velocity with respect to Gx is the weighted mean of 1/Gsx and 1/Gx, with weights 1/(1 + Daload) and Daload/(1 + Daload) respectively. -/
theorem log_velocity_slope_for_conductance_proportional_to_load (gx cx kx nx Nx Gx Gsx gload kload Daload : ℝ) (hgx : 0 < gx) (hcx : 0 < cx)
    (hkx : 0 < kx) (hnx : 0 < nx) (hNx : 0 < Nx) (hGx : 0 < Gx) (hGsx : 0 < Gsx)
    (egload : gload = gx * Gx) (ekload : kload = kx * exp (Gx / Gsx))
    (eDaload : Daload = nx * Nx * kload / gload) :
    deriv (fun Gx ↦ log (1 / (1 / (kx * exp (Gx / Gsx) * cx) + nx * Nx / (gx * Gx * cx)))) Gx = 1 / Gsx / (1 + Daload) + Daload / (1 + Daload) / Gx := by
  subst eDaload ekload egload
  have hder : HasDerivAt (fun Gx ↦ log (1 / (1 / (kx * exp (Gx / Gsx) * cx) + nx * Nx / (gx * Gx * cx)))) _ Gx :=
    ((hasDerivAt_const _ 1).fun_div (((hasDerivAt_const _ 1).fun_div ((((hasDerivAt_id' _).div_const Gsx).exp.const_mul kx).mul_const cx) (by positivity)).fun_add ((hasDerivAt_const _ (nx * Nx)).fun_div (((hasDerivAt_id' _).const_mul gx).mul_const cx) (by positivity))) (by positivity)).log (by positivity)
  rw [hder.deriv]
  field_simp
  ring

end WaterReactionAndSupplyInSeries
